import Mathlib

/-!
# Smoothing of a heater pattern by a conducting plate

A plate 0 ≤ z ≤ ds of constant conductivity kk is in a steady state without heat sources. A heater feeds its underside z = 0 with a mean flux plus a ripple qs·cos(kp·x) of amplitude qs and wavenumber kp. The top face has a linearised heat loss with coefficient hs. The temperature ripple is θ(z)·cos(kp·x). Laplace's equation and the boundary conditions give
θ(z) = As·[cosh(kp·(ds−z)) + hs/(kk·kp)·sinh(kp·(ds−z))],
with top amplitude As = qs/(kk·kp·sinh(kp·ds) + hs·cosh(kp·ds)). The theorems take these expressions as given.

The reduced wavenumber is u = kp·ds, the Biot number is B = hs·ds/kk, and Dn = u·sinh(u) + B·cosh(u). For the top loss, Ts is the face's mean absolute temperature, Tws that of the gas and black surroundings, es the grey emissivity, sg the Stefan–Boltzmann constant and hgs the gas-side heat transfer coefficient.
-/

open Real

namespace SmoothingOfAHeaterPatternBy

/-- At the top face z = ds, the temperature ripple profile θ takes the value As. -/
theorem ripple_profile_at_top_eq_amplitude (kp ds kk hs qs As : ℝ) (hkp : 0 < kp) (hds : 0 < ds) (hkk : 0 < kk) (hhs : 0 < hs)
    (hqs : 0 < qs) (eAs : As = qs / (kk * kp * sinh (kp * ds) + hs * cosh (kp * ds))) :
    qs / (kk * kp * sinh (kp * ds) + hs * cosh (kp * ds)) * (cosh (kp * (ds - ds)) + hs / (kk * kp) * sinh (kp * (ds - ds))) = As := by
  subst eAs
  norm_num

/-- The profile θ satisfies the boundary condition at the underside: the conducted flux amplitude −kk·θ′(0) equals the heater's ripple amplitude qs. -/
theorem ripple_profile_meets_heater_flux_condition (kp ds kk hs qs : ℝ) (hkp : 0 < kp) (hds : 0 < ds) (hkk : 0 < kk) (hhs : 0 < hs)
    (hqs : 0 < qs) :
    (-kk) * deriv (fun z ↦ qs / (kk * kp * sinh (kp * ds) + hs * cosh (kp * ds)) * (cosh (kp * (ds - z)) + hs / (kk * kp) * sinh (kp * (ds - z)))) 0 = qs := by
  have hder : HasDerivAt (fun z ↦ qs / (kk * kp * sinh (kp * ds) + hs * cosh (kp * ds)) * (cosh (kp * (ds - z)) + hs / (kk * kp) * sinh (kp * (ds - z)))) _ 0 :=
    ((((hasDerivAt_id' _).const_sub ds).const_mul kp).cosh.fun_add ((((hasDerivAt_id' _).const_sub ds).const_mul kp).sinh.const_mul (hs / (kk * kp)))).const_mul (qs / (kk * kp * sinh (kp * ds) + hs * cosh (kp * ds)))
  rw [hder.deriv]
  field_simp
  ring

/-- With kp = u/ds and hs = B·kk/ds, the top amplitude equals qs·ds/(kk·Dn). -/
theorem amplitude_in_reduced_wavenumber_and_biot_number (ds kk qs u B Dn : ℝ) (hds : 0 < ds) (hkk : 0 < kk) (hqs : 0 < qs) (hu : 0 < u)
    (hB : 0 < B) (eDn : Dn = u * sinh u + B * cosh u) :
    qs / (kk * (u / ds) * sinh (u / ds * ds) + B * kk / ds * cosh (u / ds * ds)) = qs * ds / (kk * Dn) := by
  subst eDn
  field_simp

/-- The thin-plate denominator B + (1 + B/2)·u², multiplied by kk/ds, equals hs·(1 + kp²·ℓ²), where ℓ² = kk·ds/hs + ds²/2 is the square of the spreading length. -/
theorem thin_plate_denominator_in_spreading_length (kp ds kk hs : ℝ) (hkp : 0 < kp) (hds : 0 < ds) (hkk : 0 < kk) (hhs : 0 < hs) :
    (hs * ds / kk + (1 + hs * ds / kk / 2) * (kp * ds) ^ 2) * kk / ds = hs * (1 + kp ^ 2 * (kk * ds / hs + ds ^ 2 / 2)) := by
  field_simp

/-- At zero thickness, the derivative of the top amplitude with respect to the plate thickness is −qs·kk·kp²/hs². -/
theorem amplitude_slope_at_zero_thickness (kp kk hs qs : ℝ) (hkp : 0 < kp) (hkk : 0 < kk) (hhs : 0 < hs) (hqs : 0 < qs)
    (hne : kk * kp * sinh (kp * 0) + hs * cosh (kp * 0) ≠ 0) :
    deriv (fun ds ↦ qs / (kk * kp * sinh (kp * ds) + hs * cosh (kp * ds))) 0 = (-qs) * kk * kp ^ 2 / hs ^ 2 := by
  have hder : HasDerivAt (fun ds ↦ qs / (kk * kp * sinh (kp * ds) + hs * cosh (kp * ds))) _ 0 :=
    (hasDerivAt_const _ qs).fun_div ((((hasDerivAt_id' _).const_mul kp).sinh.const_mul (kk * kp)).fun_add (((hasDerivAt_id' _).const_mul kp).cosh.const_mul hs)) (by positivity)
  rw [hder.deriv]
  simp
  ring

/-- The heat flux lost from the top face by radiation and to the gas, es·sg·(Ts⁴ − Tws⁴) + hgs·(Ts − Tws), has the derivative 4·es·sg·Ts³ + hgs with respect to Ts. -/
theorem top_loss_temperature_derivative (Ts Tws es sg hgs : ℝ) (hTs : 0 < Ts) (hTws : 0 < Tws) (hes : 0 < es) (hsg : 0 < sg)
    (hhgs : 0 < hgs) :
    deriv (fun Ts ↦ es * sg * (Ts ^ 4 - Tws ^ 4) + hgs * (Ts - Tws)) Ts = 4 * es * sg * Ts ^ 3 + hgs := by
  have hder : HasDerivAt (fun Ts ↦ es * sg * (Ts ^ 4 - Tws ^ 4) + hgs * (Ts - Tws)) _ Ts :=
    ((((hasDerivAt_id' _).fun_pow 4).sub_const (Tws ^ 4)).const_mul (es * sg)).fun_add (((hasDerivAt_id' _).sub_const Tws).const_mul hgs)
  rw [hder.deriv]
  ring

end SmoothingOfAHeaterPatternBy
